import Mathlib

/-!
# Decimation of a tight-binding chain and the end Green function of a dimerised chain

A semi-infinite tight-binding chain of independent electrons has one orthonormal orbital per layer, on-site energy ea (es on the end layer) and nearest-neighbour hopping tt. At energy zz, eliminating alternate layers (decimation) gives the new hopping tt²/(zz−ea), which is added once to es and twice to ea. The parameter lam is the root of (zz−ea)/tt = lam+1/lam with modulus below 1, and uu stands for lam^(2ⁿ) after n steps.

In a dimerised chain with zero on-site energies, the hopping vs couples the two hybrid orbitals of one atom and ws those across a bond. The chain ends in a dangling hybrid. Eliminating the odd hybrids gives zz² = vs²+ws²+vs·ws·(lam+1/lam) and the end Green function zz/(zz²−vs²−vs·ws·lam).

Physically zz, lam and uu are complex; the theorems are algebraic identities with all variables positive real.
-/

open Real

namespace DecimationOfATightBindingChain

/-- One decimation step turns the ratio x = (zz−ea)/tt into x²−2, where the new ratio is formed with the on-site energy ea+2tt²/(zz−ea) and the hopping tt²/(zz−ea). -/
theorem decimation_maps_ratio_to_square_minus_two (ea tt zz : ℝ) (hea : 0 < ea) (htt : 0 < tt) (hzz : 0 < zz)
    (hne : tt ^ 2 / (zz - ea) ≠ 0) (hne1 : zz - ea ≠ 0) :
    (zz - ea - 2 * tt ^ 2 / (zz - ea)) / (tt ^ 2 / (zz - ea)) = ((zz - ea) / tt) ^ 2 - 2 := by
  field_simp

/-- For a ratio written as x = uu+1/uu, the decimation map x ↦ x²−2 gives the same form with uu replaced by uu². -/
theorem ratio_map_squares_parameter (uu : ℝ) (huu : 0 < uu) :
    (uu + 1 / uu) ^ 2 - 2 = uu ^ 2 + 1 / uu ^ 2 := by
  field_simp
  ring

/-- The closed form tt·(1/lam−lam)·uu/(1−uu²) for the hopping after n steps, divided by the ratio uu+1/uu, equals the same form with uu replaced by uu². -/
theorem hopping_closed_form_obeys_recursion (tt lam uu : ℝ) (htt : 0 < tt) (hlam : 0 < lam) (huu : 0 < uu) (hne : 1 - uu ^ 2 ≠ 0)
    (hne1 : 1 - uu ^ 4 ≠ 0) :
    tt * (1 / lam - lam) * uu / (1 - uu ^ 2) / (uu + 1 / uu) = tt * (1 / lam - lam) * uu ^ 2 / (1 - uu ^ 4) := by
  field_simp
  ring

/-- Adding the hopping of step n+1 to the closed form es+tt·lam−tt·(1/lam−lam)·uu²/(1−uu²) for the end-layer energy after n steps gives the same form with uu replaced by uu². -/
theorem end_energy_closed_form_obeys_recursion (es tt lam uu : ℝ) (hes : 0 < es) (htt : 0 < tt) (hlam : 0 < lam) (huu : 0 < uu)
    (hne : 1 - uu ^ 2 ≠ 0) (hne1 : 1 - uu ^ 4 ≠ 0) :
    es + tt * lam - tt * (1 / lam - lam) * uu ^ 2 / (1 - uu ^ 2) + tt * (1 / lam - lam) * uu ^ 2 / (1 - uu ^ 4) = es + tt * lam - tt * (1 / lam - lam) * uu ^ 4 / (1 - uu ^ 4) := by
  field_simp
  ring

/-- The expression vs²+ws²+vs·ws·(lam+1/lam) for the squared energy of the dimerised chain factorises as (vs+ws·lam)(vs+ws/lam). -/
theorem dimerised_energy_squared_factorises (vs ws lam : ℝ) (hvs : 0 < vs) (hws : 0 < ws) (hlam : 0 < lam) :
    vs ^ 2 + ws ^ 2 + vs * ws * (lam + 1 / lam) = (vs + ws * lam) * (vs + ws / lam) := by
  field_simp
  ring

/-- With zz² written as (vs+ws·lam)(vs+ws/lam), the denominator zz²−vs²−vs·ws·lam of the end Green function of the dimerised chain equals zz²/(1+vs·lam/ws). -/
theorem dimerised_green_function_denominator (vs ws lam : ℝ) (hvs : 0 < vs) (hws : 0 < ws) (hlam : 0 < lam) :
    (vs + ws * lam) * (vs + ws / lam) - vs ^ 2 - vs * ws * lam = (vs + ws * lam) * (vs + ws / lam) / (1 + vs * lam / ws) := by
  field_simp
  ring

end DecimationOfATightBindingChain
